import Mathlib

/-!
# Neutral yield of an ion beam crossing a gas

A beam of fast O₂⁺ ions crosses O₂ gas, where ions capture electrons and become fast O₂ molecules. X is the gas column crossed, in molecules per area. The cross section a is for conversion of an ion into a fast neutral in the useful beam, and b is for loss of a fast neutral from that beam. Both are positive and constant along the path, and lost neutrals do not return. The beam enters at X = 0 without neutrals. The neutral yield, the number of fast neutrals in the useful beam per injected ion, is yn at column X if ions are lost only by conversion. It is yg if ions are also lost, without giving a useful neutral, with the additional cross section g.
-/

open Real

namespace NeutralYieldOfAnIonBeam

/-- For a ≠ b, the derivative of the neutral yield with respect to the gas column equals the production term a·exp(−aX) minus the loss term b·yn. -/
theorem neutral_yield_satisfies_rate_equation (a b X yn : ℝ) (ha : 0 < a) (hb : 0 < b) (hX : 0 < X) (hne : b - a ≠ 0)
    (eyn : yn = a * (exp ((-a) * X) - exp ((-b) * X)) / (b - a)) :
    deriv (fun X ↦ a * (exp ((-a) * X) - exp ((-b) * X)) / (b - a)) X = a * exp ((-a) * X) - b * yn := by
  subst eyn
  have hder : HasDerivAt (fun X ↦ a * (exp ((-a) * X) - exp ((-b) * X)) / (b - a)) _ X :=
    ((((hasDerivAt_id' _).const_mul (-a)).exp.fun_sub ((hasDerivAt_id' _).const_mul (-b)).exp).const_mul a).div_const (b - a)
  rw [hder.deriv]
  field_simp
  ring

/-- For a ≠ b, the formula for the neutral yield without additional ion loss gives zero at zero gas column. -/
theorem neutral_yield_zero_at_zero_column (a b : ℝ) (ha : 0 < a) (hb : 0 < b) (hne : b - a ≠ 0) :
    a * (exp ((-a) * 0) - exp ((-b) * 0)) / (b - a) = 0 := by
  ring

/-- With additional ion loss and b ≠ a + g, the derivative of the neutral yield with respect to the gas column equals the production term a·exp(−(a + g)X) minus the loss term b·yg. -/
theorem neutral_yield_with_extra_ion_loss_satisfies_rate_equation (a b X g yg : ℝ) (ha : 0 < a) (hb : 0 < b) (hX : 0 < X) (hg : 0 < g)
    (hne : b - a - g ≠ 0)
    (eyg : yg = a * (exp ((-(a + g)) * X) - exp ((-b) * X)) / (b - a - g)) :
    deriv (fun X ↦ a * (exp ((-(a + g)) * X) - exp ((-b) * X)) / (b - a - g)) X = a * exp ((-(a + g)) * X) - b * yg := by
  subst eyg
  have hder : HasDerivAt (fun X ↦ a * (exp ((-(a + g)) * X) - exp ((-b) * X)) / (b - a - g)) _ X :=
    ((((hasDerivAt_id' _).const_mul (-(a + g))).exp.fun_sub ((hasDerivAt_id' _).const_mul (-b)).exp).const_mul a).div_const (b - a - g)
  rw [hder.deriv]
  field_simp
  ring

end NeutralYieldOfAnIonBeam
